import Mathlib

/-!
# Electron mobility and hole density from ambipolar drift and diffusion

A small pulse of excess carriers drifts and spreads in a uniformly lit n-type semiconductor bar. The model is one-dimensional and assumes quasi-neutrality, the Einstein relation and uniform ionised donor density Nd. The background hole density is p, the electron density is Nd + p, and bn and bp are the electron and hole mobilities. The weighted sum w0 is (Nd + p)·bn + p·bp. Af is the ambipolar diffusion coefficient divided by the thermal voltage k_BT/q, and mf is the ambipolar mobility, positive for drift along the field.

In the derivatives, yP, yA and yM are the values inferred from measurement for bp, Af and mf. The electron mobility is then expressed as yP·(yA − yM)/(2·yP − yA − yM), and the ratio of hole density to donor density as (yA − yM)/(2·yM).
-/

open Real

namespace ElectronMobilityAndHoleDensityFrom

/-- Twice the hole mobility, minus the ambipolar diffusion coefficient over the thermal voltage and minus the ambipolar mobility, equals 2·p·bp²/w0. -/
theorem two_hole_mobility_sub_ambipolar_coefficients (Nd bn bp p w0 Af mf : ℝ) (hNd : 0 < Nd) (hbn : 0 < bn) (hbp : 0 < bp) (hp : 0 < p)
    (ew0 : w0 = (Nd + p) * bn + p * bp) (eAf : Af = (Nd + 2 * p) * bn * bp / w0)
    (emf : mf = Nd * bn * bp / w0) :
    2 * bp - Af - mf = 2 * p * bp ^ 2 / w0 := by
  subst emf eAf ew0
  field_simp
  ring

/-- The expression Nd·(Af − mf)/(2·mf), formed from the donor density and the two ambipolar coefficients, equals the background hole density. -/
theorem hole_density_from_ambipolar_coefficients (Nd bn bp p w0 Af mf : ℝ) (hNd : 0 < Nd) (hbn : 0 < bn) (hbp : 0 < bp) (hp : 0 < p)
    (ew0 : w0 = (Nd + p) * bn + p * bp) (eAf : Af = (Nd + 2 * p) * bn * bp / w0)
    (emf : mf = Nd * bn * bp / w0) :
    Nd * (Af - mf) / (2 * mf) = p := by
  subst emf eAf ew0
  field_simp
  ring

/-- The derivative of the electron-mobility expression with respect to the hole mobility yP, at fixed yA and yM, is −(yA² − yM²)/(2·yP − yA − yM)², provided the denominator is nonzero. -/
theorem deriv_electron_mobility_wrt_hole_mobility (yP yA yM : ℝ) (hyP : 0 < yP) (hyA : 0 < yA) (hyM : 0 < yM) (hne : 2 * yP - yA - yM ≠ 0)
    (hne1 : (2 * yP - yA - yM) ^ 2 ≠ 0) :
    deriv (fun yP ↦ yP * (yA - yM) / (2 * yP - yA - yM)) yP = (-(yA ^ 2 - yM ^ 2)) / (2 * yP - yA - yM) ^ 2 := by
  have hder : HasDerivAt (fun yP ↦ yP * (yA - yM) / (2 * yP - yA - yM)) _ yP :=
    ((hasDerivAt_id' _).mul_const (yA - yM)).fun_div ((((hasDerivAt_id' _).const_mul 2).sub_const yA).sub_const yM) hne
  rw [hder.deriv]
  ring

/-- The derivative of the electron-mobility expression with respect to yA, the ambipolar diffusion coefficient over the thermal voltage, at fixed yP and yM, is 2·yP·(yP − yM)/(2·yP − yA − yM)², provided the denominator is nonzero. -/
theorem deriv_electron_mobility_wrt_scaled_diffusion (yP yA yM : ℝ) (hyP : 0 < yP) (hyA : 0 < yA) (hyM : 0 < yM) (hne : 2 * yP - yA - yM ≠ 0)
    (hne1 : (2 * yP - yA - yM) ^ 2 ≠ 0) :
    deriv (fun yA ↦ yP * (yA - yM) / (2 * yP - yA - yM)) yA = 2 * yP * (yP - yM) / (2 * yP - yA - yM) ^ 2 := by
  have hder : HasDerivAt (fun yA ↦ yP * (yA - yM) / (2 * yP - yA - yM)) _ yA :=
    (((hasDerivAt_id' _).sub_const yM).const_mul yP).fun_div (((hasDerivAt_id' _).const_sub (2 * yP)).sub_const yM) hne
  rw [hder.deriv]
  ring

/-- The derivative of the electron-mobility expression with respect to the ambipolar mobility yM, at fixed yP and yA, is 2·yP·(yA − yP)/(2·yP − yA − yM)², provided the denominator is nonzero. -/
theorem deriv_electron_mobility_wrt_ambipolar_mobility (yP yA yM : ℝ) (hyP : 0 < yP) (hyA : 0 < yA) (hyM : 0 < yM) (hne : 2 * yP - yA - yM ≠ 0)
    (hne1 : (2 * yP - yA - yM) ^ 2 ≠ 0) :
    deriv (fun yM ↦ yP * (yA - yM) / (2 * yP - yA - yM)) yM = 2 * yP * (yA - yP) / (2 * yP - yA - yM) ^ 2 := by
  have hder : HasDerivAt (fun yM ↦ yP * (yA - yM) / (2 * yP - yA - yM)) _ yM :=
    (((hasDerivAt_id' _).const_sub yA).const_mul yP).fun_div ((hasDerivAt_id' _).const_sub (2 * yP - yA)) hne
  rw [hder.deriv]
  ring

/-- The derivative of the expression for the ratio of hole density to donor density with respect to the ambipolar mobility yM, at fixed yA, is −yA/(2·yM²). -/
theorem deriv_hole_donor_ratio_wrt_ambipolar_mobility (yA yM : ℝ) (hyA : 0 < yA) (hyM : 0 < yM) :
    deriv (fun yM ↦ (yA - yM) / (2 * yM)) yM = (-yA) / (2 * yM ^ 2) := by
  have hder : HasDerivAt (fun yM ↦ (yA - yM) / (2 * yM)) _ yM :=
    ((hasDerivAt_id' _).const_sub yA).fun_div ((hasDerivAt_id' _).const_mul 2) (by positivity)
  rw [hder.deriv]
  ring

end ElectronMobilityAndHoleDensityFrom
